import Mathlib

/-!
# Magnetic moment of a ferromagnetic alloy from its majority electron count

A random ferromagnetic alloy at zero temperature consists of host atoms and a fraction x of solute atoms. Its moment per atom, in Bohr magnetons and from spin alone with g = 2, is the number of majority valence electrons nup minus the number of minority valence electrons ndn, both per atom. A host atom has Zh valence electrons and a solute atom has Zh + dz, so the average is Zh + x·dz. The majority sp states hold s electrons per atom, taken as independent of x. The majority d orbitals, five per atom, are assumed to be either full on all atoms, or full on host atoms and empty on solute atoms.
-/

open Real

namespace MagneticMomentOfAFerromagneticAlloy

/-- The difference between the majority and minority electron counts equals twice the majority count minus the total number of valence electrons. -/
theorem moment_eq_twice_majority_sub_total (nup ndn : ℝ) (hnup : 0 < nup) (hndn : 0 < ndn) :
    nup - ndn = 2 * nup - (nup + ndn) := by
  ring

/-- With five majority d electrons on every atom, the derivative of the moment per atom with respect to the solute fraction is −dz. -/
theorem moment_slope_of_full_majority_d (x Zh s dz : ℝ) (hx : 0 < x) (hZh : 0 < Zh) (hs : 0 < s) :
    deriv (fun x ↦ 2 * (5 + s) - (Zh + x * dz)) x = -dz := by
  have hder : HasDerivAt (fun x ↦ 2 * (5 + s) - (Zh + x * dz)) _ x :=
    (((hasDerivAt_id' _).mul_const dz).const_add Zh).const_sub (2 * (5 + s))
  rw [hder.deriv]
  ring

/-- With five majority d electrons on each host atom and none on the solute atoms, the derivative of the moment per atom with respect to the solute fraction is −(10 + dz). -/
theorem moment_slope_of_empty_solute_majority_d (x Zh s dz : ℝ) (hx : 0 < x) (hZh : 0 < Zh) (hs : 0 < s) :
    deriv (fun x ↦ 2 * (5 * (1 - x) + s) - (Zh + x * dz)) x = -(10 + dz) := by
  have hder : HasDerivAt (fun x ↦ 2 * (5 * (1 - x) + s) - (Zh + x * dz)) _ x :=
    (((((hasDerivAt_id' _).const_sub 1).const_mul 5).add_const s).const_mul 2).fun_sub (((hasDerivAt_id' _).mul_const dz).const_add Zh)
  rw [hder.deriv]
  ring

end MagneticMomentOfAFerromagneticAlloy
